import Mathlib

/-!
# Parity effect on a superconducting island: Bessel-integrand identities and the odd–even entropy difference

A superconducting island of volume Vol has independent fermionic quasiparticles with a temperature-independent gap Δ and a constant normal-state density of states N₀ per spin and volume. Its odd–even free-energy difference F involves the Bessel function K₁(x) = e^(−x) ∫₀^∞ r(w) e^(−xw²/2) dw, where x = Δ/(k_B T) and r(w) = (1 + w²/2)/√(1 + w²/4). The first two theorems, with s = w², compare squares in order to bound r between 1 and 1 + 3w²/8.

For k_B T ≪ Δ and N_eff e^(−x) ≪ 1, F ≈ Δ − k_B T ln N_eff, with effective number of quasiparticle states N_eff = 2N₀ Vol √(2πΔ k_B T). The third theorem takes this form as given, with q = k_B T/Δ and b = 2√(2π) N₀ Vol Δ, so that N_eff = b√q and F/Δ ≈ 1 − q ln(b√q).
-/

open Real

namespace ParityEffectOnASuperconductingIsland

/-- For s = w² > 0, the squared numerator (1 + s/2)² of r(w) exceeds its squared denominator 1 + s/4 by 3s/4 + s²/4. -/
theorem bessel_factor_numerator_sq_sub_denominator_sq (s : ℝ) (hs : 0 < s) :
    (1 + s / 2) ^ 2 - (1 + s / 4) = 3 * s / 4 + s ^ 2 / 4 := by
  ring

/-- For s = w² > 0, the product of (1 + 3s/8)² and the squared denominator of r(w) exceeds the squared numerator of r(w) by 5s²/64 + 9s³/256. -/
theorem bessel_factor_upper_bound_difference_of_squares (s : ℝ) (hs : 0 < s) :
    (1 + 3 * s / 8) ^ 2 * (1 + s / 4) - (1 + s / 2) ^ 2 = 5 * s ^ 2 / 64 + 9 * s ^ 3 / 256 := by
  ring

/-- For positive b and q, minus the derivative of the low-temperature form 1 − q ln(b√q) of F/Δ with respect to q is ln(b√q) + 1/2. That is, the odd–even entropy difference belonging to this form is ln N_eff + 1/2 in units of k_B. -/
theorem low_temperature_odd_even_entropy_difference (b q : ℝ) (hb : 0 < b) (hq : 0 < q) :
    -deriv (fun q ↦ 1 - q * log (b * √q)) q = log (b * √q) + 1 / 2 := by
  have hder : HasDerivAt (fun q ↦ 1 - q * log (b * √q)) _ q :=
    ((hasDerivAt_id' _).fun_mul ((((hasDerivAt_id' _).sqrt (by positivity)).const_mul b).log (by positivity))).const_sub 1
  rw [hder.deriv]
  field_simp
  rw [Real.sq_sqrt (by positivity)]
  ring

end ParityEffectOnASuperconductingIsland
